import Mathlib

/-!
# Secondary electron current with feedback in a memory cell

In an n-channel memory cell, channel electrons make holes that enter the drain-substrate junction and create secondary electrons there. These send further holes into the junction. One channel electron sends on average a holes into the junction, and one secondary electron sends c. In the first theorem, b1 and b2 are the mean numbers of secondary electrons made by one hole that stems from a channel electron and from a secondary electron, respectively. The steady secondary electron current, divided by the electron current arriving from the channel, is then taken as a b1/(1 − b2 c). In the second theorem, both kinds of holes have the common yield b, and the ratio is a b/(1 − b c). In the third, b1 and b2 are two values of this common yield. The yields do not depend on the currents, and a steady current requires a loop gain (b2 c or b c) below 1.
-/

open Real

namespace SecondaryElectronCurrentWithFeedbackIn

/-- The relative sensitivity of the secondary electron current to b2, the yield of the holes made by secondary electrons, is b2 c/(1 − b2 c). -/
theorem secondary_current_sensitivity_to_feedback_yield (a c b1 b2 : ℝ) (ha : 0 < a) (hc : 0 < c) (hb1 : 0 < b1) (hb2 : 0 < b2)
    (hne : 1 - b2 * c ≠ 0) :
    b2 * deriv (fun b2 ↦ log (a * b1 / (1 - b2 * c))) b2 = b2 * c / (1 - b2 * c) := by
  have hder : HasDerivAt (fun b2 ↦ log (a * b1 / (1 - b2 * c))) _ b2 :=
    ((hasDerivAt_const _ (a * b1)).fun_div (((hasDerivAt_id' _).mul_const c).const_sub 1) hne).log (by positivity)
  rw [hder.deriv]
  field_simp
  ring

/-- When all holes have the same yield b, the relative sensitivity of the secondary electron current to b is 1/(1 − b c). -/
theorem secondary_current_sensitivity_to_common_yield (a b c : ℝ) (ha : 0 < a) (hb : 0 < b) (hc : 0 < c) (hne : 1 - b * c ≠ 0) :
    b * deriv (fun b ↦ log (a * b / (1 - b * c))) b = 1 / (1 - b * c) := by
  have hder : HasDerivAt (fun b ↦ log (a * b / (1 - b * c))) _ b :=
    (((hasDerivAt_id' _).const_mul a).fun_div (((hasDerivAt_id' _).mul_const c).const_sub 1) hne).log (by positivity)
  rw [hder.deriv]
  field_simp
  ring

/-- The secondary electron currents at the common yields b1 and b2, each divided by the hole current that the channel electrons send into the junction, differ by (b1 − b2)/((1 − b1 c)(1 − b2 c)). -/
theorem secondary_current_difference_between_two_yields (c b1 b2 : ℝ) (hc : 0 < c) (hb1 : 0 < b1) (hb2 : 0 < b2) (hne : 1 - b1 * c ≠ 0)
    (hne1 : 1 - b2 * c ≠ 0) (hne2 : (1 - b1 * c) * (1 - b2 * c) ≠ 0) :
    b1 / (1 - b1 * c) - b2 / (1 - b2 * c) = (b1 - b2) / ((1 - b1 * c) * (1 - b2 * c)) := by
  grind

end SecondaryElectronCurrentWithFeedbackIn
